import Mathlib

/-!
# Count statistics and flux signal-to-noise ratio of a single-photon avalanche diode with dead time

Photons trigger a single-photon avalanche diode as a Poisson process of constant rate n, proportional to the flux. Each count starts a fixed dead time d, during which triggers are lost without prolonging it; dark triggers and afterpulses are absent. Intervals between counts have mean μ = d + 1/n and variance 1/n². For a long exposure time T, the count N is taken as Gaussian with mean T/μ and variance T/(n²μ³), to leading order in T. For known d, the inferred rate is N/(T − Nd), and errors are propagated to first order. With x = nd, the flux signal-to-noise ratio S, the rate divided by the standard deviation of its estimate, obeys S² = (T/d)·x/(1 + x). The theorems are algebra and calculus steps of this derivation, with n, d, T, N and x positive.
-/

open Real

namespace CountStatisticsAndFluxSignalTo

/-- The mean count, the exposure time T divided by the mean interval d + 1/n, equals nT/(1 + nd). -/
theorem mean_count_in_terms_of_rate_and_dead_time (n d T : ℝ) (hn : 0 < n) (hd : 0 < d) (hT : 0 < T) :
    T / (d + 1 / n) = n * T / (1 + n * d) := by
  field_simp
  ring

/-- The count variance T/(n²μ³), with mean interval μ = d + 1/n, equals nT/(1 + nd)³. -/
theorem count_variance_in_terms_of_rate_and_dead_time (n d T : ℝ) (hn : 0 < n) (hd : 0 < d) (hT : 0 < T) :
    T / (n ^ 2 * (d + 1 / n) ^ 3) = n * T / (1 + n * d) ^ 3 := by
  field_simp
  ring

/-- At the mean count N = nT/(1 + nd), the inferred rate N/(T − Nd) equals the trigger rate n, provided T − Nd is nonzero. -/
theorem inferred_rate_at_mean_count_eq_true_rate (n d T : ℝ) (hn : 0 < n) (hd : 0 < d) (hT : 0 < T)
    (hne : T - n * T / (1 + n * d) * d ≠ 0) :
    n * T / (1 + n * d) / (T - n * T / (1 + n * d) * d) = n := by
  field_simp
  ring

/-- At the mean count N = nT/(1 + nd), the derivative of the inferred rate N/(T − Nd) with respect to N is (1 + nd)²/T, provided T − Nd is nonzero. -/
theorem slope_of_inferred_rate_at_mean_count (n d T : ℝ) (hn : 0 < n) (hd : 0 < d) (hT : 0 < T)
    (hne : T - n * T / (1 + n * d) * d ≠ 0) :
    deriv (fun N ↦ N / (T - N * d)) (n * T / (1 + n * d)) = (1 + n * d) ^ 2 / T := by
  have hder : HasDerivAt (fun N ↦ N / (T - N * d)) _ (n * T / (1 + n * d)) :=
    (hasDerivAt_id' _).fun_div (((hasDerivAt_id' _).mul_const d).const_sub T) (by positivity)
  rw [hder.deriv]
  field_simp
  ring

/-- The squared derivative of the inferred rate with respect to N at the mean count, times the count variance nT/(1 + nd)³, equals n(1 + nd)/T, provided T − Nd is nonzero there. -/
theorem propagated_variance_of_inferred_rate (n d T : ℝ) (hn : 0 < n) (hd : 0 < d) (hT : 0 < T)
    (hne : T - n * T / (1 + n * d) * d ≠ 0) :
    (deriv (fun N ↦ N / (T - N * d)) (n * T / (1 + n * d))) ^ 2 * n * T / (1 + n * d) ^ 3 = n * (1 + n * d) / T := by
  have hder : HasDerivAt (fun N ↦ N / (T - N * d)) _ (n * T / (1 + n * d)) :=
    (hasDerivAt_id' _).fun_div (((hasDerivAt_id' _).mul_const d).const_sub T) (by positivity)
  rw [hder.deriv]
  field_simp
  ring

/-- At fixed T and d, the derivative of the squared signal-to-noise ratio (T/d)·x/(1 + x) with respect to x is (T/d)/(1 + x)². -/
theorem derivative_of_squared_signal_to_noise_ratio (d T x : ℝ) (hd : 0 < d) (hT : 0 < T) (hx : 0 < x) :
    deriv (fun x ↦ T / d * x / (1 + x)) x = T / d / (1 + x) ^ 2 := by
  have hder : HasDerivAt (fun x ↦ T / d * x / (1 + x)) _ x :=
    ((hasDerivAt_id' _).const_mul (T / d)).fun_div ((hasDerivAt_id' _).const_add 1) (by positivity)
  rw [hder.deriv]
  ring

/-- At fixed N and T, with T − Nd nonzero, d times the derivative of the inferred rate N/(T − Nd) with respect to d, divided by that rate, equals d times the inferred rate. -/
theorem relative_sensitivity_of_inferred_rate_to_dead_time (d T N : ℝ) (hd : 0 < d) (hT : 0 < T) (hN : 0 < N) (hne : N / (T - N * d) ≠ 0)
    (hne1 : T - N * d ≠ 0) :
    d * deriv (fun d ↦ N / (T - N * d)) d / (N / (T - N * d)) = d * N / (T - N * d) := by
  have hder : HasDerivAt (fun d ↦ N / (T - N * d)) _ d :=
    (hasDerivAt_const _ N).fun_div (((hasDerivAt_id' _).const_mul N).const_sub T) hne1
  rw [hder.deriv]
  field_simp
  ring

end CountStatisticsAndFluxSignalTo
